import Mathlib

/-!
# Laser intensity in a layer with linear and two-photon absorption

A rectangular laser pulse enters a GaAs layer. Its photon energy lies below the band gap, but twice that energy lies above it. Light is lost by linear tail absorption and by two-photon absorption, so that at fixed time relative to the pulse front the intensity J obeys dJ/dz = −a·J − b·J². The beam is a plane wave making a single pass, without reflection at the back face. Pulse spreading and free-carrier absorption are neglected, and both coefficients are constant.

Here z is the depth measured from the front face, a the linear absorption coefficient, b the two-photon absorption coefficient, J0 the intensity just inside the front face, J the intensity at depth z, and u = 1/J its reciprocal. D = 1 + (b·J0/a)·(1 − exp(−a·z)) is the dimensionless denominator in the depth law J = J0·exp(−a·z)/D.
-/

open Real

namespace LaserIntensityInALayerWith

/-- The reciprocal intensity u = exp(a·z)/J0 + (b/a)·(exp(a·z) − 1) satisfies the linear differential equation du/dz = a·u + b. -/
theorem reciprocal_intensity_satisfies_linear_equation (a b J0 z u : ℝ) (ha : 0 < a) (hb : 0 < b) (hJ0 : 0 < J0) (hz : 0 < z)
    (eu : u = exp (a * z) / J0 + b / a * (exp (a * z) - 1)) :
    deriv (fun z ↦ exp (a * z) / J0 + b / a * (exp (a * z) - 1)) z = a * u + b := by
  subst eu
  have hder : HasDerivAt (fun z ↦ exp (a * z) / J0 + b / a * (exp (a * z) - 1)) _ z :=
    (((hasDerivAt_id' _).const_mul a).exp.div_const J0).fun_add ((((hasDerivAt_id' _).const_mul a).exp.sub_const 1).const_mul (b / a))
  rw [hder.deriv]
  field_simp
  ring

/-- The intensity given by the depth law J = J0·exp(−a·z)/D satisfies the equation for combined linear and two-photon absorption, dJ/dz = −a·J − b·J². -/
theorem depth_law_satisfies_absorption_equation (a b J0 z D J : ℝ) (ha : 0 < a) (hb : 0 < b) (hJ0 : 0 < J0) (hz : 0 < z) (hne : D ≠ 0)
    (hne1 : 1 + b * J0 / a * (1 - exp ((-a) * z)) ≠ 0)
    (eD : D = 1 + b * J0 / a * (1 - exp ((-a) * z))) (eJ : J = J0 * exp ((-a) * z) / D) :
    deriv (fun z ↦ J0 * exp ((-a) * z) / (1 + b * J0 / a * (1 - exp ((-a) * z)))) z = (-a) * J - b * J ^ 2 := by
  subst eJ eD
  have hder : HasDerivAt (fun z ↦ J0 * exp ((-a) * z) / (1 + b * J0 / a * (1 - exp ((-a) * z)))) _ z :=
    (((hasDerivAt_id' _).const_mul (-a)).exp.const_mul J0).fun_div (((((hasDerivAt_id' _).const_mul (-a)).exp.const_sub 1).const_mul (b * J0 / a)).const_add 1) hne1
  rw [hder.deriv]
  field_simp

/-- At depth zero, the depth law gives the intensity J0. -/
theorem depth_law_at_front_face (a b J0 : ℝ) (ha : 0 < a) (hb : 0 < b) (hJ0 : 0 < J0)
    (hne : 1 + b * J0 / a * (1 - exp ((-a) * 0)) ≠ 0) :
    J0 * exp ((-a) * 0) / (1 + b * J0 / a * (1 - exp ((-a) * 0))) = J0 := by
  norm_num

/-- The intensity J given by the depth law equals the derivative of ln D with respect to depth z, divided by the two-photon coefficient b. -/
theorem intensity_eq_deriv_log_denominator_div_two_photon_coefficient (a b J0 z D J : ℝ) (ha : 0 < a) (hb : 0 < b) (hJ0 : 0 < J0) (hz : 0 < z) (hne : D ≠ 0)
    (eD : D = 1 + b * J0 / a * (1 - exp ((-a) * z))) (eJ : J = J0 * exp ((-a) * z) / D) :
    deriv (fun z ↦ log (1 + b * J0 / a * (1 - exp ((-a) * z)))) z / b = J := by
  subst eJ eD
  have hder : HasDerivAt (fun z ↦ log (1 + b * J0 / a * (1 - exp ((-a) * z)))) _ z :=
    (((((hasDerivAt_id' _).const_mul (-a)).exp.const_sub 1).const_mul (b * J0 / a)).const_add 1).log (by positivity)
  rw [hder.deriv]
  field_simp

end LaserIntensityInALayerWith
